import Mathlib

/-!
# Exchange energy per electron of the uniform electron gas

Electrons and a uniform neutralising background fill a periodic box whose volume goes to infinity at fixed density. Hartree atomic units are used. The state is one determinant of plane waves, each spin filling a sphere in wavevector space. The symbol k > 0 is the radius of this sphere, the Fermi wavevector. One sphere holds the electron density k³/(6π²).

Exchange couples electrons of equal spin through the Coulomb interaction, whose Fourier transform at wavevector transfer q is 4π/q². The exchange energy per volume of one spin is −(1/2)·4π/(2π)⁶·J, where J is the integral of 1/|p − p′|² over all wavevectors p and p′ in the sphere, with value J = 4π²k⁴. This energy expression, the value of J and the density are taken as given; the theorems prove the algebra leading from them to the exchange energy per electron.
-/

open Real

namespace ExchangeEnergyPerElectronOfThe

/-- For Fermi wavevector k > 0, the exchange energy per volume of one spin, −(1/2)·4π/(2π)⁶·J with J = 4π²k⁴ inserted, simplifies to −k⁴/(8π³). -/
theorem exchange_energy_density_of_one_spin (k : ℝ) (hk : 0 < k) :
    (-(1 / 2)) * 4 * π / (2 * π) ^ 6 * 4 * π ^ 2 * k ^ 4 = (-k ^ 4) / (8 * π ^ 3) := by
  field_simp
  ring

/-- For Fermi wavevector k > 0, the exchange energy per volume of one spin, −k⁴/(8π³), divided by the density of that spin, k³/(6π²), gives the exchange energy per electron −3k/(4π). -/
theorem exchange_energy_per_electron (k : ℝ) (hk : 0 < k) :
    (-k ^ 4) / (8 * π ^ 3) / (k ^ 3 / (6 * π ^ 2)) = (-3) * k / (4 * π) := by
  field_simp
  ring

end ExchangeEnergyPerElectronOfThe
